import Mathlib

/-!
# Equilibrium condition of a Stoner–Wohlfarth particle

A uniaxial magnetic dot of volume V has a uniform magnetization of fixed magnitude Mₛ. Its easy axis is x, and its anisotropy constant K includes the crystal and shape contributions. A field (Hx, Hy) with Hy > 0 is applied, and the magnetization lies in the xy plane at the angle th from +x. The symbols hx and hy are the reduced field components Hx/H_K and Hy/H_K, where H_K = 2K/(μ₀Mₛ) is the anisotropy field. The anisotropy plus Zeeman energy, divided by 2KV, is taken, up to a constant, as

e(th) = (sin th)²/2 − hx·cos th − hy·sin th.

Equilibrium requires de/d(th) = 0, with the derivative taken at fixed hx and hy. The symbol gfun stands for hy·cos th/sin th − cos th, that is, hy·cot th − cos th.
-/

open Real

namespace EquilibriumConditionOfAStonerWohlfarth

/-- For th > 0 and hy > 0, the derivative of the reduced energy with respect to the magnetization angle th is sin th·cos th + hx·sin th − hy·cos th. -/
theorem reduced_energy_angle_derivative (th hy hx : ℝ) (hth : 0 < th) (hhy : 0 < hy) :
    deriv (fun th ↦ (sin th) ^ 2 / 2 - hx * cos th - hy * sin th) th = sin th * cos th + hx * sin th - hy * cos th := by
  have hder : HasDerivAt (fun th ↦ (sin th) ^ 2 / 2 - hx * cos th - hy * sin th) _ th :=
    ((((hasDerivAt_id' _).sin.fun_pow 2).div_const 2).fun_sub ((hasDerivAt_id' _).cos.const_mul hx)).fun_sub ((hasDerivAt_id' _).sin.const_mul hy)
  rw [hder.deriv]
  ring

/-- For th > 0, hy > 0 and sin th ≠ 0, the derivative of the reduced energy with respect to the magnetization angle th factors as (hx − gfun)·sin th, where gfun = hy·cot th − cos th. -/
theorem reduced_energy_angle_derivative_factored (th hy hx gfun : ℝ) (hth : 0 < th) (hhy : 0 < hy) (hne : sin th ≠ 0)
    (egfun : gfun = hy * cos th / sin th - cos th) :
    deriv (fun th ↦ (sin th) ^ 2 / 2 - hx * cos th - hy * sin th) th = (hx - gfun) * sin th := by
  subst egfun
  have hder : HasDerivAt (fun th ↦ (sin th) ^ 2 / 2 - hx * cos th - hy * sin th) _ th :=
    ((((hasDerivAt_id' _).sin.fun_pow 2).div_const 2).fun_sub ((hasDerivAt_id' _).cos.const_mul hx)).fun_sub ((hasDerivAt_id' _).sin.const_mul hy)
  rw [hder.deriv]
  field_simp
  ring

end EquilibriumConditionOfAStonerWohlfarth
